import Mathlib

/-!
# Reaction quotient in the hydrogen reduction of a metal halide

A metal M is deposited from its gaseous halide by MXₙ(g) + (n/2) H₂(g) ⇌ M(s) + n HX(g), at fixed temperature and total pressure. The gas is an ideal mixture, and the solid is pure with activity 1. One mole of feed contains a moles of MXₙ and 1 − a moles of H₂, and nothing else.

The symbol m stands for n/2, xi for the moles of solid formed per mole of feed, and p for the total pressure divided by the standard pressure. The moles of gas per mole of feed are u = a − xi for MXₙ, v = 1 − a − m·xi for H₂ and w = 2m·xi for HX, with the total u + v + w = 1 + (m − 1)·xi. The symbol s stands for (m − 1)/(u + v + w). Q is the reaction quotient per mole of MXₙ.
-/

open Real

namespace ReactionQuotientInTheHydrogenReduction

/-- The derivative of ln Q with respect to the amount of solid formed, at fixed feed composition and pressure, is 1/u + m²/v + 4m²/w − (m − 1)²/(u + v + w), written out in terms of a, m and xi. -/
theorem deriv_log_reaction_quotient_wrt_solid_formed (m xi a p : ℝ) (hm : 0 < m) (hxi : 0 < xi) (ha : 0 < a) (hp : 0 < p) (hne : a - xi ≠ 0)
    (hne1 : 1 - a - m * xi ≠ 0) (hne2 : 1 + (m - 1) * xi ≠ 0) :
    deriv (fun xi ↦ 2 * m * log (2 * m * xi) - log (a - xi) - m * log (1 - a - m * xi) + (1 - m) * log (1 + (m - 1) * xi) + (m - 1) * log p) xi = 1 / (a - xi) + m ^ 2 / (1 - a - m * xi) + 4 * m ^ 2 / (2 * m * xi) - (m - 1) ^ 2 / (1 + (m - 1) * xi) := by
  have hder : HasDerivAt (fun xi ↦ 2 * m * log (2 * m * xi) - log (a - xi) - m * log (1 - a - m * xi) + (1 - m) * log (1 + (m - 1) * xi) + (m - 1) * log p) _ xi :=
    (((((((hasDerivAt_id' _).const_mul (2 * m)).log (by positivity)).const_mul (2 * m)).fun_sub (((hasDerivAt_id' _).const_sub a).log hne)).fun_sub (((((hasDerivAt_id' _).const_mul m).const_sub (1 - a)).log hne1).const_mul m)).fun_add (((((hasDerivAt_id' _).const_mul (m - 1)).const_add 1).log hne2).const_mul (1 - m))).add_const ((m - 1) * log p)
  rw [hder.deriv]
  ring

/-- For positive amounts of the three gases, the expression 1/u + m²/v + 4m²/w − (m − 1)²/(u + v + w) equals a sum of three squares weighted by the amounts of MXₙ, H₂ and HX. -/
theorem log_quotient_slope_eq_weighted_sum_of_squares (m u v w s : ℝ) (hm : 0 < m) (hu : 0 < u) (hv : 0 < v) (hw : 0 < w)
    (es : s = (m - 1) / (u + v + w)) :
    1 / u + m ^ 2 / v + 4 * m ^ 2 / w - (m - 1) ^ 2 / (u + v + w) = u * ((-1) / u - s) ^ 2 + v * ((-m) / v - s) ^ 2 + w * (2 * m / w - s) ^ 2 := by
  subst es
  field_simp
  ring

end ReactionQuotientInTheHydrogenReduction
